import Mathlib

/-!
# Gate stack in strong accumulation: charge, gate voltage and series capacitance

A metal gate and an oxide lie on n-type silicon in strong accumulation. The electrons obey Boltzmann statistics, holes contribute no charge, the gate is an ideal metal, oxide and interface charges are constant, and no current crosses the oxide. Charges and capacitances are per gate area.

v = kT/q is the thermal voltage, with q the elementary charge, and p is the surface potential relative to the neutral bulk. Q = A·exp(p/(2v)) is the magnitude of the semiconductor charge, where A = √(2εkTN), with ε the permittivity of silicon and N the donor density. b is the reciprocal oxide capacitance, x = 2v/Q the reciprocal capacitance of the accumulation layer, and ic the reciprocal capacitance of the whole stack. The fraction x³/(b + x) is −v times the derivative of x² with respect to gate voltage.
-/

open Real

namespace GateStackInStrongAccumulationCharge

/-- The derivative of the accumulation charge A·exp(p/(2v)) with respect to the surface potential p is that charge divided by twice the thermal voltage. -/
theorem deriv_accumulation_charge_wrt_surface_potential (v A p : ℝ) (hv : 0 < v) (hA : 0 < A) (hp : 0 < p) :
    deriv (fun p ↦ A * exp (p / (2 * v))) p = A * exp (p / (2 * v)) / (2 * v) := by
  have hder : HasDerivAt (fun p ↦ A * exp (p / (2 * v))) _ p :=
    ((hasDerivAt_id' _).div_const (2 * v)).exp.const_mul A
  rw [hder.deriv]
  ring

/-- The gate voltage measured from flat band, written as surface potential 2v·log(Q/A) plus oxide voltage b·Q, has as its derivative with respect to Q the series reciprocal capacitance ic = b + 2v/Q. -/
theorem deriv_gate_voltage_wrt_charge_eq_reciprocal_capacitance (Q b v A ic : ℝ) (hQ : 0 < Q) (hb : 0 < b) (hv : 0 < v) (hA : 0 < A)
    (eic : ic = b + 2 * v / Q) :
    deriv (fun Q ↦ 2 * v * log (Q / A) + b * Q) Q = ic := by
  subst eic
  have hder : HasDerivAt (fun Q ↦ 2 * v * log (Q / A) + b * Q) _ Q :=
    ((((hasDerivAt_id' _).div_const A).log (by positivity)).const_mul (2 * v)).fun_add ((hasDerivAt_id' _).const_mul b)
  rw [hder.deriv]
  field_simp
  ring

/-- The derivative of the fraction x³/(b + x) with respect to the reciprocal layer capacitance x is x²(3b + 2x)/(b + x)². -/
theorem deriv_voltage_slope_fraction_wrt_reciprocal_layer_capacitance (b x : ℝ) (hb : 0 < b) (hx : 0 < x) :
    deriv (fun x ↦ x ^ 3 / (b + x)) x = x ^ 2 * (3 * b + 2 * x) / (b + x) ^ 2 := by
  have hder : HasDerivAt (fun x ↦ x ^ 3 / (b + x)) _ x :=
    ((hasDerivAt_id' _).fun_pow 3).fun_div ((hasDerivAt_id' _).const_add b) (by positivity)
  rw [hder.deriv]
  ring

end GateStackInStrongAccumulationCharge
